import Mathlib

/-!
# Oxygen vacancy charge from the pressure exponent of the electron density

Strongly reduced SrTiO₃ is in equilibrium with ideal oxygen gas at fixed temperature; p is the oxygen pressure divided by 1 bar. The electrons, of density n, are free and non-degenerate. The oxygen vacancies, of density [V], are dilute, non-interacting and all of charge +qe, with e the elementary charge. No other charged species is present. Mass action makes [V]·n^q·p^(1/2) constant, and neutrality requires n = q[V]. Hence n ∝ p^(−m) with m = 1/(2(q + 1)). A measured exponent m thus gives q, and |dq/dm| converts the error of m into that of q to first order.

In the theorems, qs is the vacancy charge number q, and mv is the exponent m, that is, minus the slope of ln n against ln p. Both are treated as positive real numbers.
-/

open Real

namespace OxygenVacancyChargeFromThePressure

/-- For a positive vacancy charge number qs, inserting the pressure exponent m = 1/(2(qs + 1)) into 1/(2m) − 1 gives back qs. -/
theorem vacancy_charge_recovered_from_pressure_exponent (qs : ℝ) (hqs : 0 < qs) :
    1 / (2 * (1 / (2 * (qs + 1)))) - 1 = qs := by
  field_simp
  ring

/-- For a positive pressure exponent mv, the derivative of the inferred charge number 1/(2·mv) − 1 with respect to mv is −1/(2·mv²). -/
theorem derivative_of_inferred_charge_wrt_pressure_exponent (mv : ℝ) (hmv : 0 < mv) :
    deriv (fun mv ↦ 1 / (2 * mv) - 1) mv = (-1) / (2 * mv ^ 2) := by
  have hder : HasDerivAt (fun mv ↦ 1 / (2 * mv) - 1) _ mv :=
    ((hasDerivAt_const _ 1).fun_div ((hasDerivAt_id' _).const_mul 2) (by positivity)).sub_const 1
  rw [hder.deriv]
  ring

end OxygenVacancyChargeFromThePressure
